import Mathlib

/-!
# Ruthenium tetroxide vapour pressure over a ceric solution whose potential and pH shift

Ruthenium dissolves to total concentration Ct in acidic Ce(IV)/Ce(III) solution, consuming Ce(IV) and releasing protons. The solutes equilibrate, with constant activity coefficients; the RuO₄ pressure is proportional to f·Ct, where f=1/(1+x+y), x=[HRuO₅⁻]/[RuO₄], y=[RuO₄⁻]/[RuO₄]. Initially x, y, f, [H⁺], [Ce(III)], [Ce(IV)] equal xs, ys, fs, hs, s3, s4.

In x=ks/[H⁺], ks is the acid constant; here g=8+xs·fs counts protons released per ruthenium as Ct→0.

In y=ks·[Ce(III)]/[Ce(IV)], ks=exp((E₀−E_Ce)F/RT), with formal potentials E₀ (RuO₄/RuO₄⁻) and E_Ce (cerium), Faraday constant F, gas constant R and temperature T; here g=8−ys·fs counts cerium ions reduced per ruthenium as Ct→0.

The concentration of cerium reduced, w=(8−y·f)·Ct, lies below u·s4, where u=8Ct/s4 is the fraction of initial Ce(IV) needed to oxidise all dissolved ruthenium to Ru(VIII).

In y=exp(g−z), g=E₀F/RT and z=EF/RT, with solution potential E.
-/

open Real

namespace RutheniumTetroxideVapourPressureOverA

/-- The relative change f/fs − 1 of the fraction of dissolved ruthenium present as RuO₄ equals −f times the sum of the shifts x − xs and y − ys. -/
theorem relative_change_of_volatile_fraction (x y xs ys : ℝ) (hx : 0 < x) (hy : 0 < y) (hxs : 0 < xs) (hys : 0 < ys) :
    (1 + xs + ys) / (1 + x + y) - 1 = (-(x - xs + (y - ys))) / (1 + x + y) := by
  field_simp
  ring

/-- With g protons released per ruthenium, g held constant, the ratio x = ks/(hs + g·Ct) has derivative −(ks/hs)·g/hs with respect to Ct at Ct = 0. -/
theorem initial_slope_of_acid_dissociation_ratio (g ks hs : ℝ) (hg : 0 < g) (hks : 0 < ks) (hhs : 0 < hs) (hne : hs + g * 0 ≠ 0) :
    deriv (fun Ct ↦ ks / (hs + g * Ct)) 0 = (-(ks / hs)) * g / hs := by
  have hder : HasDerivAt (fun Ct ↦ ks / (hs + g * Ct)) _ 0 :=
    (hasDerivAt_const _ ks).fun_div (((hasDerivAt_id' _).const_mul g).const_add hs) (by positivity)
  rw [hder.deriv]
  ring

/-- With g cerium ions reduced per ruthenium, g held constant, the ratio y = ks·(s3 + g·Ct)/(s4 − g·Ct) has derivative ks·(s3 + s4)·g/s4² with respect to Ct at Ct = 0. -/
theorem initial_slope_of_perruthenate_ratio (g ks s3 s4 : ℝ) (hg : 0 < g) (hks : 0 < ks) (hs3 : 0 < s3) (hs4 : 0 < s4)
    (hne : s4 - g * 0 ≠ 0) :
    deriv (fun Ct ↦ ks * (s3 + g * Ct) / (s4 - g * Ct)) 0 = ks * (s3 + s4) * g / s4 ^ 2 := by
  have hder : HasDerivAt (fun Ct ↦ ks * (s3 + g * Ct) / (s4 - g * Ct)) _ 0 :=
    ((((hasDerivAt_id' _).const_mul g).const_add s3).const_mul ks).fun_div (((hasDerivAt_id' _).const_mul g).const_sub s4) (by positivity)
  rw [hder.deriv]
  ring

/-- For w ≠ s4, the ratio [Ce(III)]/[Ce(IV)] = (s3 + w)/(s4 − w) has derivative (s3 + s4)/(s4 − w)² with respect to the concentration w of cerium reduced. -/
theorem derivative_of_cerium_ratio_in_cerium_reduced (s3 s4 w : ℝ) (hs3 : 0 < s3) (hs4 : 0 < s4) (hw : 0 < w) (hne : s4 - w ≠ 0)
    (hne1 : (s4 - w) ^ 2 ≠ 0) :
    deriv (fun w ↦ (s3 + w) / (s4 - w)) w = (s3 + s4) / (s4 - w) ^ 2 := by
  have hder : HasDerivAt (fun w ↦ (s3 + w) / (s4 - w)) _ w :=
    ((hasDerivAt_id' _).const_add s3).fun_div ((hasDerivAt_id' _).const_sub s4) hne
  rw [hder.deriv]
  ring

/-- For u ≠ 1, the expression ks·(s3 + w)/(s4 − w) for y, evaluated with w replaced by its upper bound u·s4, minus the initial value ks·s3/s4, equals ks·(1 + s3/s4)·u/(1 − u). -/
theorem perruthenate_ratio_shift_at_upper_bound_of_cerium_reduced (ks s3 s4 u : ℝ) (hks : 0 < ks) (hs3 : 0 < s3) (hs4 : 0 < s4) (hu : 0 < u)
    (hne : s4 * (1 - u) ≠ 0) (hne1 : 1 - u ≠ 0) :
    ks * ((s3 + u * s4) / (s4 * (1 - u)) - s3 / s4) = ks * (1 + s3 / s4) * u / (1 - u) := by
  field_simp
  ring

/-- At fixed x and with y = exp(g − z), the derivative of ln f with respect to the dimensionless potential z equals y/(1 + x + y), the fraction of dissolved ruthenium present as perruthenate. -/
theorem potential_derivative_of_log_volatile_fraction_eq_perruthenate_fraction (x g z : ℝ) (hx : 0 < x) (hg : 0 < g) (hz : 0 < z) :
    deriv (fun z ↦ log (1 / (1 + x + exp (g - z)))) z = exp (g - z) / (1 + x + exp (g - z)) := by
  have hder : HasDerivAt (fun z ↦ log (1 / (1 + x + exp (g - z)))) _ z :=
    ((hasDerivAt_const _ 1).fun_div (((hasDerivAt_id' _).const_sub g).exp.const_add (1 + x)) (by positivity)).log (by positivity)
  rw [hder.deriv]
  field_simp
  ring

end RutheniumTetroxideVapourPressureOverA
